import Mathlib

/-!
# Atom balance in a spherical-cap cavity

A cavity has the shape of a sphere of radius Rs cut by a plane; the wall is the part of the sphere below the plane, and the flat opening lies in the plane. The number f is the area of the missing curved cap divided by the area 4π·Rs² of the full sphere, so the wall has area 4π·Rs²·(1 − f). An isotropic, uniform gas above the plane sends atoms in through the opening. They fly in straight lines without colliding with each other. At each hit the wall consumes an atom with probability s and otherwise re-emits it diffusely, following the cosine law. The state is steady. The incident flux on the wall, counting repeated hits and divided by the flux the gas delivers to an open flat surface, is f / (f + s·(1 − f)).
-/

open Real

namespace AtomBalanceInASphericalCap

/-- One minus the product of the re-emission probability 1 − s and the probability 1 − f that a re-emitted atom hits the wall again equals f + s·(1 − f). -/
theorem one_sub_rehit_factor_eq (f s : ℝ) (hf : 0 < f) (hs : 0 < s) :
    1 - (1 - s) * (1 - f) = f + s * (1 - f) := by
  ring

/-- The area of the flat circular opening, cut at height Rs·(1 − 2f) above the sphere's centre, equals 4π·Rs²·f·(1 − f). -/
theorem opening_area_eq (f Rs : ℝ) (hf : 0 < f) (hRs : 0 < Rs) :
    π * (Rs ^ 2 - Rs ^ 2 * (1 - 2 * f) ^ 2) = 4 * π * Rs ^ 2 * f * (1 - f) := by
  ring

/-- For the wall flux f / (f + s·(1 − f)), the rate at which atoms enter through the opening minus the rate at which re-emitted atoms escape equals the rate at which the wall consumes atoms. All three rates are divided by the flux from the gas onto an open flat surface. -/
theorem entering_sub_escaping_eq_consumed (f s Rs : ℝ) (hf : 0 < f) (hs : 0 < s) (hRs : 0 < Rs) (hne : f + s * (1 - f) ≠ 0) :
    4 * π * Rs ^ 2 * f * (1 - f) - (1 - s) * f / (f + s * (1 - f)) * f * 4 * π * Rs ^ 2 * (1 - f) = s * f / (f + s * (1 - f)) * 4 * π * Rs ^ 2 * (1 - f) := by
  grind

end AtomBalanceInASphericalCap
